import Mathlib

/-!
# Two-stage diaphragm pump: intermediate pressure and ultimate pressure

A two-stage diaphragm pump moves an isothermal ideal gas through ideal check valves, without leaks. With pressures constant over a cycle, a transferring stage has throughput frequency × (inlet pressure × largest chamber volume − exhaust pressure × dead volume).

In the first theorem, Va and Vb are the largest chamber volumes of stages one and two, Da and Db their dead volumes, and fr their common frequency. ps is the constant inlet pressure, pz the atmospheric exhaust pressure, Vm the large intermediate volume, and pr its pressure at time t. g is that pressure's initial excess over its steady value.

In the second theorem, the steady throughput at inlet pressure p is the line fr·(p − g). Here fr is the slope, g the ultimate pressure, at which throughput vanishes, and ps and pz are the inlet pressures of two readings.
-/

open Real

namespace TwoStageDiaphragmPumpIntermediatePressure

/-- The intermediate pressure pr = (ps·Va + pz·Db)/(Vb + Da) + g·exp(−fr·(Vb + Da)·t/Vm), with g > 0, satisfies the gas balance at every time t > 0: Vm times its time derivative equals the first stage's throughput fr·(ps·Va − pr·Da) minus the second stage's throughput fr·(pr·Vb − pz·Db). -/
theorem exponential_relaxation_satisfies_intermediate_gas_balance (ps pz Va Da Vb Db Vm fr g t pr : ℝ) (hps : 0 < ps) (hpz : 0 < pz) (hVa : 0 < Va)
    (hDa : 0 < Da) (hVb : 0 < Vb) (hDb : 0 < Db) (hVm : 0 < Vm) (hfr : 0 < fr) (hg : 0 < g)
    (ht : 0 < t)
    (epr : pr = (ps * Va + pz * Db) / (Vb + Da) + g * exp ((-fr) * (Vb + Da) * t / Vm)) :
    Vm * deriv (fun t ↦ (ps * Va + pz * Db) / (Vb + Da) + g * exp ((-fr) * (Vb + Da) * t / Vm)) t = fr * (ps * Va - pr * Da) - fr * (pr * Vb - pz * Db) := by
  subst epr
  have hder : HasDerivAt (fun t ↦ (ps * Va + pz * Db) / (Vb + Da) + g * exp ((-fr) * (Vb + Da) * t / Vm)) _ t :=
    ((((hasDerivAt_id' _).const_mul ((-fr) * (Vb + Da))).div_const Vm).exp.const_mul g).const_add ((ps * Va + pz * Db) / (Vb + Da))
  rw [hder.deriv]
  field_simp
  ring

/-- If the throughputs Qα = fr·(ps − g) and Qβ = fr·(pz − g) at the inlet pressures ps and pz differ, then (ps·Qβ − pz·Qα)/(Qβ − Qα) equals the ultimate pressure g. -/
theorem ultimate_pressure_from_two_throughput_readings (ps pz fr g : ℝ) (hps : 0 < ps) (hpz : 0 < pz) (hfr : 0 < fr) (hg : 0 < g)
    (hne : fr * (pz - g) - fr * (ps - g) ≠ 0) :
    (ps * fr * (pz - g) - pz * fr * (ps - g)) / (fr * (pz - g) - fr * (ps - g)) = g := by
  grind

end TwoStageDiaphragmPumpIntermediatePressure
